import Mathlib

/-!
# Steps in bounding the thermal resistance of a heated die

A centred square heater (side aa) feeds power QQ uniformly into a square die (side LL, conductivity k) with zero-temperature base and otherwise adiabatic surfaces. Conduction is steady. The resistance RR is mean heater temperature over QQ. Coordinates x, y start at the heater's centre; z is depth.

An admissible trial temperature θ, scalable by CC, with heater mean ths and energy integral En = ∫k|∇θ|²dV, bounds the resistance below by 2·ths/QQ − En/QQ². A base contact of area-specific resistance rr adds ∫θ²dA/rr to En. Admissible trial fluxes give upper bounds; one is QQ·(cc·x/bz, cc·y/bz, 1)/bz² inside a truncated pyramid of side bz = aa + cc·z.

A mode of lateral wavenumber g has temperature-to-downward-flux ratio Zs at the bottom of a layer (thickness hh, conductivity kap). The factor ll multiplies the conductivity in a region holding fraction ff of the original die's true energy integral.
-/

open Real

namespace StepsInBoundingTheThermalResistance

/-- At the scale factor CC = QQ·ths/En, the derivative with respect to CC of the lower bound's energy term CC²·En/QQ² equals 2·ths/QQ, the slope of its linear term. -/
theorem lower_bound_stationary_at_best_scale (QQ ths En : ℝ) (hQQ : 0 < QQ) (hths : 0 < ths) (hEn : 0 < En) :
    deriv (fun CC ↦ CC ^ 2 * En / QQ ^ 2) (QQ * ths / En) = 2 * ths / QQ := by
  have hder : HasDerivAt (fun CC ↦ CC ^ 2 * En / QQ ^ 2) _ (QQ * ths / En) :=
    (((hasDerivAt_id' _).fun_pow 2).mul_const En).div_const (QQ ^ 2)
  rw [hder.deriv]
  grind

/-- When the trial temperature is multiplied by QQ·ths/En, the lower-bound expression for the resistance equals ths²/En. -/
theorem lower_bound_value_at_best_scale (QQ ths En : ℝ) (hQQ : 0 < QQ) (hths : 0 < ths) (hEn : 0 < En) :
    2 * (QQ * ths / En) * ths / QQ - (QQ * ths / En) ^ 2 * En / QQ ^ 2 = ths ^ 2 / En := by
  field_simp
  ring

/-- For the mode amplitude Zs·cosh(g·(hh − z)) + sinh(g·(hh − z))/(kap·g), the ratio of temperature to downward Fourier flux at the bottom of the layer, z = hh, is Zs. The flux there is assumed nonzero. -/
theorem layer_mode_has_prescribed_bottom_ratio (g kap hh Zs : ℝ) (hg : 0 < g) (hkap : 0 < kap) (hhh : 0 < hh) (hZs : 0 < Zs)
    (hne : (-kap) * deriv (fun z ↦ Zs * cosh (g * (hh - z)) + sinh (g * (hh - z)) / (kap * g)) hh ≠ 0) :
    (Zs * cosh (g * (hh - hh)) + sinh (g * (hh - hh)) / (kap * g)) / ((-kap) * deriv (fun z ↦ Zs * cosh (g * (hh - z)) + sinh (g * (hh - z)) / (kap * g)) hh) = Zs := by
  have hder : HasDerivAt (fun z ↦ Zs * cosh (g * (hh - z)) + sinh (g * (hh - z)) / (kap * g)) _ hh :=
    ((((hasDerivAt_id' _).const_sub hh).const_mul g).cosh.const_mul Zs).fun_add ((((hasDerivAt_id' _).const_sub hh).const_mul g).sinh.div_const (kap * g))
  rw [hder.deriv]
  simp only [Real.sinh_eq, Real.cosh_eq, Real.tanh_eq_sinh_div_cosh]
  field_simp
  ring

/-- The expression 1/(1 + (ll − 1)·ff), the lower bound on the ratio of changed to original resistance, has derivative −ff with respect to the conductivity factor ll at ll = 1. -/
theorem conductivity_change_lower_bound_slope (ff : ℝ) (hff : 0 < ff) (hne : 1 + (1 - 1) * ff ≠ 0) :
    deriv (fun ll ↦ 1 / (1 + (ll - 1) * ff)) 1 = -ff := by
  have hder : HasDerivAt (fun ll ↦ 1 / (1 + (ll - 1) * ff)) _ 1 :=
    (hasDerivAt_const _ 1).fun_div ((((hasDerivAt_id' _).sub_const 1).mul_const ff).const_add 1) (by positivity)
  rw [hder.deriv]
  ring

/-- With a contact under the base, take as trial the original temperature raised by the constant QQ·rr/LL². The lower-bound expression, including the contact term, then equals RR + rr/LL². -/
theorem contact_lower_bound_for_raised_temperature (QQ RR LL rr : ℝ) (hQQ : 0 < QQ) (hRR : 0 < RR) (hLL : 0 < LL) (hrr : 0 < rr) :
    2 * (QQ * RR + QQ * rr / LL ^ 2) / QQ - (QQ ^ 2 * RR + LL ^ 2 * (QQ * rr / LL ^ 2) ^ 2 / rr) / QQ ^ 2 = RR + rr / LL ^ 2 := by
  field_simp
  ring

/-- The downward component QQ/bz² of the pyramid trial flux has derivative −2·cc·QQ/bz³ with respect to the depth z. -/
theorem pyramid_vertical_flux_depth_derivative (z aa cc QQ bz : ℝ) (hz : 0 < z) (haa : 0 < aa) (hcc : 0 < cc) (hQQ : 0 < QQ)
    (ebz : bz = aa + cc * z) :
    deriv (fun z ↦ QQ / (aa + cc * z) ^ 2) z = (-2) * cc * QQ / bz ^ 3 := by
  subst ebz
  have hder : HasDerivAt (fun z ↦ QQ / (aa + cc * z) ^ 2) _ z :=
    (hasDerivAt_const _ QQ).fun_div ((((hasDerivAt_id' _).const_mul cc).const_add aa).fun_pow 2) (by positivity)
  rw [hder.deriv]
  field_simp
  ring

/-- At a point with positive x, y and z, the two lateral contributions to the divergence of the pyramid trial flux sum to minus the vertical contribution, so the divergence vanishes there. -/
theorem pyramid_flux_divergence_free (x y z aa cc QQ : ℝ) (hx : 0 < x) (hy : 0 < y) (hz : 0 < z) (haa : 0 < aa) (hcc : 0 < cc)
    (hQQ : 0 < QQ) :
    deriv (fun x ↦ QQ * cc * x / (aa + cc * z) ^ 3) x + deriv (fun y ↦ QQ * cc * y / (aa + cc * z) ^ 3) y = -deriv (fun z ↦ QQ / (aa + cc * z) ^ 2) z := by
  have hder1 : HasDerivAt (fun x ↦ QQ * cc * x / (aa + cc * z) ^ 3) _ x :=
    ((hasDerivAt_id' _).const_mul (QQ * cc)).div_const ((aa + cc * z) ^ 3)
  have hder2 : HasDerivAt (fun y ↦ QQ * cc * y / (aa + cc * z) ^ 3) _ y :=
    ((hasDerivAt_id' _).const_mul (QQ * cc)).div_const ((aa + cc * z) ^ 3)
  have hder3 : HasDerivAt (fun z ↦ QQ / (aa + cc * z) ^ 2) _ z :=
    (hasDerivAt_const _ QQ).fun_div ((((hasDerivAt_id' _).const_mul cc).const_add aa).fun_pow 2) (by positivity)
  rw [hder1.deriv, hder2.deriv, hder3.deriv]
  field_simp
  ring

/-- On the pyramid's face x = bz/2, the ratio of the x component of the trial flux to its downward component equals the derivative of the half-side bz/2 with respect to depth. The flux is thus tangent to that face. -/
theorem pyramid_flux_tangent_to_sloping_face (z aa cc QQ bz : ℝ) (hz : 0 < z) (haa : 0 < aa) (hcc : 0 < cc) (hQQ : 0 < QQ)
    (ebz : bz = aa + cc * z) :
    QQ * cc * (bz / 2) / (aa + cc * z) ^ 3 / (QQ / (aa + cc * z) ^ 2) = deriv (fun z ↦ (aa + cc * z) / 2) z := by
  subst ebz
  have hder : HasDerivAt (fun z ↦ (aa + cc * z) / 2) _ z :=
    (((hasDerivAt_id' _).const_mul cc).const_add aa).div_const 2
  rw [hder.deriv]
  field_simp

end StepsInBoundingTheThermalResistance
